import Mathlib

/-!
# Slope of the field in a SiC MOSFET drift layer at breakdown

The n-type drift layer of a 4H-SiC MOSFET carries a steady short-circuit current density J. In a one-dimensional model with uniform, fully ionised donor density N, electrons at saturated velocity v, and no holes or carrier multiplication, the net charge density ρ = qN − J/v is uniform (q is the elementary charge). Gauss's law for the field magnitude F reads dF/dx = −ρ/ε. Breakdown occurs when the largest field reaches the critical field.

In the theorems, x is the distance from the body side towards the drain, w the layer thickness, ep the permittivity ε = εᵣε₀, fc the critical field, and r the magnitude |ρ| of the net charge density. Thus ρ = r for net positive charge and ρ = −r for net negative charge. All five quantities are taken as positive, and derivatives are with respect to x.
-/

open Real

namespace SlopeOfTheFieldInA

/-- For net positive charge, the breakdown field profile F(x) = fc − r·x/ep, which equals the critical field at the body side, has slope dF/dx = −r/ep. -/
theorem field_slope_for_net_positive_charge (x ep fc r : ℝ) (hx : 0 < x) (hep : 0 < ep) (hfc : 0 < fc) (hr : 0 < r) :
    deriv (fun x ↦ fc - r * x / ep) x = (-r) / ep := by
  have hder : HasDerivAt (fun x ↦ fc - r * x / ep) _ x :=
    (((hasDerivAt_id' _).const_mul r).div_const ep).const_sub fc
  rw [hder.deriv]
  ring

/-- For net negative charge, the breakdown field profile F(x) = fc − r·(w − x)/ep, which equals the critical field at the drain side, has slope dF/dx = r/ep. -/
theorem field_slope_for_net_negative_charge (x w ep fc r : ℝ) (hx : 0 < x) (hw : 0 < w) (hep : 0 < ep) (hfc : 0 < fc) (hr : 0 < r) :
    deriv (fun x ↦ fc - r * (w - x) / ep) x = r / ep := by
  have hder : HasDerivAt (fun x ↦ fc - r * (w - x) / ep) _ x :=
    ((((hasDerivAt_id' _).const_sub w).const_mul r).div_const ep).const_sub fc
  rw [hder.deriv]
  ring

end SlopeOfTheFieldInA
